import Mathlib

/-!
# Symmetric and antisymmetric lines in the ferromagnetic resonance of a tunnel junction

An alternating current drives ferromagnetic resonance in the free layer of a tunnel junction, and the junction rectifies it into a dc voltage. The free layer is a single macrospin without in-plane anisotropy. The drive frequency is fixed and the in-plane field H is swept through the resonance field H0. M is the effective demagnetising field, that is, the demagnetising field less any perpendicular anisotropy field.

To leading order in the damping, the voltage near resonance is V = (S0 + A0 x)/(1 + x²). Here x = (H − H0)/Δ is the detuning in units of the half width Δ, S0 is the coefficient of the symmetric line and A0 that of the antisymmetric line. Both coefficients are taken as positive. The points x = 1 and x = −1 lie one half width above and below resonance.
-/

open Real

namespace SymmetricAndAntisymmetricLinesInThe

/-- The product H(H + M) at the applied field, less its value at the resonance field H0, equals the detuning H − H0 times H + H0 + M. -/
theorem field_product_difference_eq_detuning_mul (H M H0 : ℝ) (hH : 0 < H) (hM : 0 < M) (hH0 : 0 < H0) :
    H * (H + M) - H0 * (H0 + M) = (H - H0) * (H + H0 + M) := by
  ring

/-- The voltage one half width above resonance minus the voltage one half width below it equals the coefficient A0 of the antisymmetric line. -/
theorem half_width_voltage_difference_eq_antisymmetric_coefficient (S0 A0 : ℝ) (hS0 : 0 < S0) (hA0 : 0 < A0) (hne : 1 + (-1) ^ 2 ≠ 0) :
    (S0 + A0 * 1) / (1 + 1 ^ 2) - (S0 + A0 * (-1)) / (1 + (-1) ^ 2) = A0 := by
  ring

/-- The voltages one half width above and one half width below resonance add up to the coefficient S0 of the symmetric line. -/
theorem half_width_voltage_sum_eq_symmetric_coefficient (S0 A0 : ℝ) (hS0 : 0 < S0) (hA0 : 0 < A0) (hne : 1 + (-1) ^ 2 ≠ 0) :
    (S0 + A0 * 1) / (1 + 1 ^ 2) + (S0 + A0 * (-1)) / (1 + (-1) ^ 2) = S0 := by
  ring

end SymmetricAndAntisymmetricLinesInThe
